import Mathlib

/-!
# Threshold exponents of the auxiliary boson and fermion in a degenerate quantum dot

A quantum dot with Ns degenerate flavours, each tunnelling into its own wide flat band, holds at most one electron; ns is its total mean occupancy at zero temperature. The auxiliary boson (empty dot) and fermion (occupied dot) spectra behave as ω^(−α) at threshold, with exponents α_b and α_f. Assuming a Fermi liquid with phase shift π·ns/Ns, Hopfield's rule gives α = 1 − Σκ², summed over channels, where κ is the number of electrons added to a channel minus ns/Ns.

At the large-Ns saddle point, each flavour is a resonant level at energy xi above the Fermi level, with half-width De and phase shift arctan(De/xi). Fluctuations shift the level by u and multiply the boson amplitude by 1+v, hence De by (1+v)²; s scales both u and v. Om is a particle–hole pair's energy and nu a Matsubara frequency.
-/

open Real

namespace ThresholdExponentsOfTheAuxiliaryBoson

/-- With κ = −ns/Ns in all Ns channels, Hopfield's expression 1 − Σκ² for the boson exponent α_b equals 1 − ns²/Ns. -/
theorem boson_exponent_from_hopfield_sum (Ns ns : ℝ) (hNs : 0 < Ns) (hns : 0 < ns) :
    1 - Ns * (ns / Ns) ^ 2 = 1 - ns ^ 2 / Ns := by
  field_simp

/-- With κ = 1 − ns/Ns in one channel and κ = −ns/Ns in the other Ns − 1, Hopfield's expression 1 − Σκ² for the fermion exponent α_f equals (2·ns − ns²)/Ns. -/
theorem fermion_exponent_from_hopfield_sum (Ns ns : ℝ) (hNs : 0 < Ns) (hns : 0 < ns) :
    1 - ((1 - ns / Ns) ^ 2 + (Ns - 1) * (ns / Ns) ^ 2) = (2 * ns - ns ^ 2) / Ns := by
  field_simp
  ring

/-- For positive xi and De, the phase shift of a resonant level at xi + s·u with half-width De·(1 + s·v)² has the derivative η = (2·xi·De·v − De·u)/(xi² + De²) with respect to s at s = 0. -/
theorem first_order_change_of_phase_shift (xi De u v : ℝ) (hxi : 0 < xi) (hDe : 0 < De) (hne : xi + 0 * u ≠ 0) :
    deriv (fun s ↦ arctan (De * (1 + s * v) ^ 2 / (xi + s * u))) 0 = (2 * xi * De * v - De * u) / (xi ^ 2 + De ^ 2) := by
  have hder : HasDerivAt (fun s ↦ arctan (De * (1 + s * v) ^ 2 / (xi + s * u))) _ 0 :=
    ((((((hasDerivAt_id' _).mul_const v).const_add 1).fun_pow 2).const_mul De).fun_div (((hasDerivAt_id' _).mul_const u).const_add xi) (by positivity)).arctan
  rw [hder.deriv]
  field_simp
  ring

/-- The expression ρ·(u − 2·xi·v) for the Fermi-level matrix element of the fluctuations, with ρ = De/(π(xi² + De²)) the weight on the dot, equals −η/π. Here η = (2·xi·De·v − De·u)/(xi² + De²) is the first-order change of the phase shift. -/
theorem fermi_level_matrix_element_eq_neg_phase_change_div_pi (xi De u v : ℝ) (hxi : 0 < xi) (hDe : 0 < De) :
    De / (π * (xi ^ 2 + De ^ 2)) * (u - 2 * xi * v) = (-(2 * xi * De * v - De * u)) / (π * (xi ^ 2 + De ^ 2)) := by
  ring

/-- The particle–hole pair term −Om/(Om² + nu²), with its static value −1/Om subtracted and weighted by the pair density Om, equals nu²/(Om² + nu²). -/
theorem subtracted_particle_hole_integrand_is_lorentzian (nu Om : ℝ) (hnu : 0 < nu) (hOm : 0 < Om) :
    Om * (1 / Om - Om / (Om ^ 2 + nu ^ 2)) = nu ^ 2 / (Om ^ 2 + nu ^ 2) := by
  field_simp
  ring

/-- The exponents α_b = 1 − ns²/Ns and α_f = (2·ns − ns²)/Ns give back the occupancy through (Ns/2)·(1 + α_f − α_b) = ns. -/
theorem occupancy_from_exponent_difference (Ns ns : ℝ) (hNs : 0 < Ns) (hns : 0 < ns) :
    Ns / 2 * (1 + (2 * ns - ns ^ 2) / Ns - (1 - ns ^ 2 / Ns)) = ns := by
  field_simp
  ring

/-- The exponents α_b = 1 − ns²/Ns and α_f = (2·ns − ns²)/Ns satisfy α_b + α_f − 1 = 2·ns·(1 − ns)/Ns. -/
theorem exponent_sum_minus_one (Ns ns : ℝ) (hNs : 0 < Ns) (hns : 0 < ns) :
    1 - ns ^ 2 / Ns + (2 * ns - ns ^ 2) / Ns - 1 = 2 * ns * (1 - ns) / Ns := by
  ring

end ThresholdExponentsOfTheAuxiliaryBoson
